import Mathlib

/-!
# Tafel slope of a catalyst agglomerate with an ionomer film

A sphere of radius r, filled with ionomer and catalyst, consumes a dissolved reactant in a steady, isothermal first-order electrode reaction. A reaction-free ionomer film of thickness d covers it, with fixed reactant concentration at the outer surface. The rate constant k is proportional to exp(η/b), where η is the magnitude of the overpotential and b a constant voltage. The constant diffusivities are D in the sphere and D_f in the film.

The symbols are p = r √(k/D), the Thiele modulus; gp = p coth p − 1, the concentration gradient at the sphere surface times r over the concentration there; dgp, the derivative of gp with respect to p; and be = D d/(D_f (r + d)). With v the reaction rate per sphere volume, the Tafel slope is dη/d ln v = 2b gp (1 + be gp)/(p dgp).
-/

open Real

namespace TafelSlopeOfACatalystAgglomerate

/-- The Thiele modulus times the derivative of the dimensionless surface gradient, minus the gradient itself, equals 1 − p²/sinh² p. -/
theorem thiele_modulus_mul_gradient_deriv_sub_gradient (p dgp gp : ℝ) (hp : 0 < p) (edgp : dgp = 1 / tanh p - p / (sinh p) ^ 2)
    (egp : gp = p / tanh p - 1) :
    p * dgp - gp = 1 - p ^ 2 / (sinh p) ^ 2 := by
  subst egp edgp
  ring

/-- With the large-p forms gp = p − 1 and dgp = 1, the relative deviation of the Tafel slope from 2b equals (be (p − 1)² − 1)/p. -/
theorem large_modulus_tafel_slope_relative_deviation_from_two_b (p be : ℝ) (hp : 0 < p) (hbe : 0 < be) :
    (p - 1) * (1 + be * (p - 1)) / p - 1 = (be * (p - 1) ^ 2 - 1) / p := by
  field_simp
  ring

end TafelSlopeOfACatalystAgglomerate
